import Mathlib

/-!
# Boron potential and temperature dependence at the Ni₂B/NiB boundary

A nickel boride film exchanges boron with an ideal gas of BCl₃, H₂, HCl and Ar. The solids are pure and of fixed composition, and nickel stays in them. Two borides contain xm and xn boron atoms per nickel atom (1/2 for Ni₂B, 1 for NiB). Their formation Gibbs energies per mole of nickel, from solid Ni and B, are gm and gn. The boron potential is pot = RT ln a, with a the boron activity. The stable solid has the lowest ω = g − x·pot, where g is its formation energy and x its boron content.

For a reaction such as Ni₂B + BCl₃ + 3/2 H₂ = 2 NiB + 3 HCl, hh and ss are the standard enthalpy and entropy, both assumed independent of temperature. The absolute temperature is v, so the standard Gibbs energy is hh − v·ss.
-/

open Real

namespace BoronPotentialAndTemperatureDependenceAt

/-- For two borides with distinct positive boron contents xm and xn, the value of ω for the second minus that for the first equals (xn − xm)(μ* − pot), where μ* = (gn − gm)/(xn − xm). -/
theorem boride_omega_difference_eq_composition_step_mul_potential_gap (gm gn pot xm xn : ℝ) (hxm : 0 < xm) (hxn : 0 < xn) (hne : xn - xm ≠ 0) :
    gn - xn * pot - (gm - xm * pot) = (xn - xm) * ((gn - gm) / (xn - xm) - pot) := by
  field_simp
  ring

/-- For constant positive reaction enthalpy hh and entropy ss, the standard Gibbs energy divided by temperature, (hh − v·ss)/v, has derivative −hh/v² with respect to the temperature v, at any v > 0. -/
theorem deriv_gibbs_energy_over_temperature (v hh ss : ℝ) (hv : 0 < v) (hhh : 0 < hh) (hss : 0 < ss) :
    deriv (fun v ↦ (hh - v * ss) / v) v = (-hh) / v ^ 2 := by
  have hder : HasDerivAt (fun v ↦ (hh - v * ss) / v) _ v :=
    (((hasDerivAt_id' _).mul_const ss).const_sub hh).fun_div (hasDerivAt_id' _) (by positivity)
  rw [hder.deriv]
  ring

end BoronPotentialAndTemperatureDependenceAt
